import Mathlib

/-!
# Free-hole fraction in a self-trapping oxide

In a model oxide, dilute holes are in equilibrium at temperature T, either free in a parabolic band (effective density of states N_v, spin included) or self-trapped with net trapping energy E_t. There are N_s independent sites per volume, each empty or holding one hole of either spin. Trapping leaves the vibrational spectrum unchanged. The trapped-to-free ratio is then K = (2N_s/N_v)·exp(E_t/k_BT), and the free fraction is f = 1/(1 + K).

Symbols: zz is the hole fugacity z = exp[(E_v − E_F)/k_BT], with E_v the valence-band maximum and E_F the Fermi level; xx is E_t/k_BT; en is E_t; tt is the thermal energy k_BT. In the two theorems on changing the trapping ratio, AA is K, and A2 is its new value K′. In the theorem on trap depth, AA is instead the prefactor 2N_s/N_v.
-/

open Real

namespace FreeHoleFractionInASelf

/-- For a site with weight 1 when empty and weight z·exp(E_t/k_BT) for each of its two spin states, the mean occupancy, z times the z-derivative of the logarithm of the summed weights, equals y/(1 + y) with y = 2z·exp(E_t/k_BT). -/
theorem site_occupancy_from_partition_function (zz xx : ℝ) (hzz : 0 < zz) (hxx : 0 < xx) :
    zz * deriv (fun zz ↦ log (1 + zz * exp xx + zz * exp xx)) zz = 2 * zz * exp xx / (1 + 2 * zz * exp xx) := by
  have hder : HasDerivAt (fun zz ↦ log (1 + zz * exp xx + zz * exp xx)) _ zz :=
    ((((hasDerivAt_id' _).mul_const (exp xx)).const_add 1).fun_add ((hasDerivAt_id' _).mul_const (exp xx))).log (by positivity)
  rw [hder.deriv]
  ring

/-- The free fraction f = 1/(1 + K) responds to a small change in the trapped-to-free ratio K according to K·d(ln f)/dK = −(1 − f). -/
theorem free_fraction_log_slope_in_trapping_ratio (AA : ℝ) (hAA : 0 < AA) :
    AA * deriv (fun AA ↦ log (1 / (1 + AA))) AA = -(1 - 1 / (1 + AA)) := by
  have hder : HasDerivAt (fun AA ↦ log (1 / (1 + AA))) _ AA :=
    ((hasDerivAt_const _ 1).fun_div ((hasDerivAt_id' _).const_add 1) (by positivity)).log (by positivity)
  rw [hder.deriv]
  field_simp
  ring

/-- When the trapped-to-free ratio changes from K to K′, the factor f′/f = (1 + K)/(1 + K′) by which the free fraction changes equals 1/[f + (1 − f)·K′/K]. -/
theorem free_fraction_factor_for_finite_change_in_trapping_ratio (AA A2 : ℝ) (hAA : 0 < AA) (hA2 : 0 < A2)
    (hne : 1 / (1 + AA) + (1 - 1 / (1 + AA)) * A2 / AA ≠ 0) :
    (1 + AA) / (1 + A2) = 1 / (1 / (1 + AA) + (1 - 1 / (1 + AA)) * A2 / AA) := by
  grind

/-- At fixed temperature and fixed 2N_s/N_v, the derivative of ln f with respect to the trap depth E_t is −(1 − f)/k_BT. -/
theorem free_fraction_log_slope_in_trap_depth (AA tt en : ℝ) (hAA : 0 < AA) (htt : 0 < tt) (hen : 0 < en) :
    deriv (fun en ↦ log (1 / (1 + AA * exp (en / tt)))) en = (-(1 - 1 / (1 + AA * exp (en / tt)))) / tt := by
  have hder : HasDerivAt (fun en ↦ log (1 / (1 + AA * exp (en / tt)))) _ en :=
    ((hasDerivAt_const _ 1).fun_div ((((hasDerivAt_id' _).div_const tt).exp.const_mul AA).const_add 1) (by positivity)).log (by positivity)
  rw [hder.deriv]
  field_simp
  ring

end FreeHoleFractionInASelf
